import Mathlib

/-!
# Step width and the cube-root law for the slope of step bunches

A vicinal surface of mean slope pb separates into reconstructed facets, with free energy f0−Dl per projected area, and step bunches of slope p, with free energy f0+bt·p/hh+e(p). Here f0 belongs to the flat unreconstructed surface, Dl is the reconstruction gain, bt an isolated step's free energy per length, hh the step height and e(p) the repulsion free energy. Steps are conserved and phase boundaries cost nothing, so at coexistence the step pressure p·e′(p)−e(p) equals Dl.

Non-crossing steps with stiffness st, thermal energy kT, spacing ℓ=hh/p and closest approach w are taken to have e=π²(kT)²/(6·st·ℓ·(ℓ−w)²). At zero width this is g·p³, with g=π²(kT)²/(6·st·hh³), and the coexistence slope is q=(Dl/(2g))^(1/3). Further, b=w/hh, cq is the coefficient of an added p⁴ term in e, and a bunch has Nc steps and width L.
-/

open Real

namespace StepWidthAndTheCubeRoot

/-- With bunches of zero-width steps covering the fraction pb/p of the projected area and facets covering the rest, the mean free energy is f0 − Dl + bt·pb/hh + pb·(g·p³ + Dl)/p. The term containing bt does not depend on the bunch slope p. -/
theorem mean_free_energy_of_facets_and_bunches (p g bt hh f0 Dl pb : ℝ) (hp : 0 < p) (hg : 0 < g) (hbt : 0 < bt) (hhh : 0 < hh)
    (hf0 : 0 < f0) (hDl : 0 < Dl) (hpb : 0 < pb) :
    (1 - pb / p) * (f0 - Dl) + pb / p * (f0 + bt * p / hh + g * p ^ 3) = f0 - Dl + bt * pb / hh + pb * (g * p ^ 3 + Dl) / p := by
  field_simp
  ring

/-- For zero-width steps, the derivative of the mean free energy with respect to the bunch slope p is (pb/p²)·(2g·p³ − Dl). -/
theorem deriv_mean_free_energy_wrt_bunch_slope (p g bt hh f0 Dl pb : ℝ) (hp : 0 < p) (hg : 0 < g) (hbt : 0 < bt) (hhh : 0 < hh)
    (hf0 : 0 < f0) (hDl : 0 < Dl) (hpb : 0 < pb) :
    deriv (fun p ↦ (1 - pb / p) * (f0 - Dl) + pb / p * (f0 + bt * p / hh + g * p ^ 3)) p = pb / p ^ 2 * (2 * g * p ^ 3 - Dl) := by
  have hder : HasDerivAt (fun p ↦ (1 - pb / p) * (f0 - Dl) + pb / p * (f0 + bt * p / hh + g * p ^ 3)) _ p :=
    ((((hasDerivAt_const _ pb).fun_div (hasDerivAt_id' _) (by positivity)).const_sub 1).mul_const (f0 - Dl)).fun_add (((hasDerivAt_const _ pb).fun_div (hasDerivAt_id' _) (by positivity)).fun_mul (((((hasDerivAt_id' _).const_mul bt).div_const hh).const_add f0).fun_add (((hasDerivAt_id' _).fun_pow 3).const_mul g)))
  rw [hder.deriv]
  field_simp
  ring

/-- For a bunch of zero-width steps, minus the derivative of the repulsion free energy per step length, L·g·(Nc·hh/L)³, with respect to L at fixed Nc is 2g times the cube of the slope Nc·hh/L. -/
theorem bunch_pressure_at_zero_width (g hh L Nc : ℝ) (hg : 0 < g) (hhh : 0 < hh) (hL : 0 < L) (hNc : 0 < Nc) :
    -deriv (fun L ↦ L * g * (Nc * hh / L) ^ 3) L = 2 * g * (Nc * hh / L) ^ 3 := by
  have hder : HasDerivAt (fun L ↦ L * g * (Nc * hh / L) ^ 3) _ L :=
    ((hasDerivAt_id' _).mul_const g).fun_mul (((hasDerivAt_const _ (Nc * hh)).fun_div (hasDerivAt_id' _) (by positivity)).fun_pow 3)
  rw [hder.deriv]
  grind

/-- At step spacing ℓ = hh/p, the repulsion free energy π²(kT)²/(6·st·ℓ·(ℓ − w)²) equals g·p³/(1 − b·p)², with g = π²(kT)²/(6·st·hh³) and b = w/hh. -/
theorem finite_width_repulsion_in_terms_of_slope (p hh kT st w : ℝ) (hp : 0 < p) (hhh : 0 < hh) (hkT : 0 < kT) (hst : 0 < st) (hw : 0 < w)
    (hne : 6 * st * (hh / p) * (hh / p - w) ^ 2 ≠ 0) (hne1 : (1 - w * p / hh) ^ 2 ≠ 0) :
    π ^ 2 * kT ^ 2 / (6 * st * (hh / p) * (hh / p - w) ^ 2) = π ^ 2 * kT ^ 2 / (6 * st * hh ^ 3) * p ^ 3 / (1 - w * p / hh) ^ 2 := by
  field_simp

/-- The repulsion free energy e(p) = g·p³ + cq·p⁴ gives the step pressure 2g·p³ + 3cq·p⁴. -/
theorem step_pressure_with_quartic_term (p g cq : ℝ) (hp : 0 < p) (hg : 0 < g) (hcq : 0 < cq) :
    p * deriv (fun p ↦ g * p ^ 3 + cq * p ^ 4) p - (g * p ^ 3 + cq * p ^ 4) = 2 * g * p ^ 3 + 3 * cq * p ^ 4 := by
  have hder : HasDerivAt (fun p ↦ g * p ^ 3 + cq * p ^ 4) _ p :=
    (((hasDerivAt_id' _).fun_pow 3).const_mul g).fun_add (((hasDerivAt_id' _).fun_pow 4).const_mul cq)
  rw [hder.deriv]
  ring

/-- For b·p ≠ 1, the repulsion free energy e(p) = g·p³/(1 − b·p)² gives the step pressure 2g·(p/(1 − b·p))³. -/
theorem step_pressure_at_finite_width (p g b : ℝ) (hp : 0 < p) (hg : 0 < g) (hb : 0 < b) (hne : (1 - b * p) ^ 2 ≠ 0)
    (hne1 : 1 - b * p ≠ 0) :
    p * deriv (fun p ↦ g * p ^ 3 / (1 - b * p) ^ 2) p - g * p ^ 3 / (1 - b * p) ^ 2 = 2 * g * (p / (1 - b * p)) ^ 3 := by
  have hder : HasDerivAt (fun p ↦ g * p ^ 3 / (1 - b * p) ^ 2) _ p :=
    (((hasDerivAt_id' _).fun_pow 3).const_mul g).fun_div ((((hasDerivAt_id' _).const_mul b).const_sub 1).fun_pow 2) hne
  rw [hder.deriv]
  grind

/-- For b·p ≠ 1, the two terms of the finite-width step pressure, 2g·p³/(1 − b·p)² and 2g·b·p⁴/(1 − b·p)³, add up to 2g·(p/(1 − b·p))³. -/
theorem finite_width_pressure_terms_combine_to_cube (p g b : ℝ) (hp : 0 < p) (hg : 0 < g) (hb : 0 < b) (hne : (1 - b * p) ^ 2 ≠ 0)
    (hne1 : (1 - b * p) ^ 3 ≠ 0) (hne2 : 1 - b * p ≠ 0) :
    2 * g * p ^ 3 / (1 - b * p) ^ 2 + 2 * g * b * p ^ 4 / (1 - b * p) ^ 3 = 2 * g * (p / (1 - b * p)) ^ 3 := by
  field_simp
  ring

/-- For b·p ≠ 1, the derivative of the finite-width step pressure with respect to the slope p is 6g·p²/(1 − b·p)⁴. -/
theorem deriv_finite_width_pressure_wrt_slope (p g b : ℝ) (hp : 0 < p) (hg : 0 < g) (hb : 0 < b) (hne : 1 - b * p ≠ 0)
    (hne1 : (1 - b * p) ^ 4 ≠ 0) :
    deriv (fun p ↦ 2 * g * (p / (1 - b * p)) ^ 3) p = 6 * g * p ^ 2 / (1 - b * p) ^ 4 := by
  have hder : HasDerivAt (fun p ↦ 2 * g * (p / (1 - b * p)) ^ 3) _ p :=
    (((hasDerivAt_id' _).fun_div (((hasDerivAt_id' _).const_mul b).const_sub 1) hne).fun_pow 3).const_mul (2 * g)
  rw [hder.deriv]
  grind

/-- At the slope q/(1 + b·q), the finite-width step pressure equals 2g·q³, the pressure of zero-width steps at the slope q. -/
theorem finite_width_pressure_at_coexistence_slope (g b q : ℝ) (hg : 0 < g) (hb : 0 < b) (hq : 0 < q) (hne : 1 - b * (q / (1 + b * q)) ≠ 0) :
    2 * g * (q / (1 + b * q) / (1 - b * (q / (1 + b * q)))) ^ 3 = 2 * g * q ^ 3 := by
  field_simp
  ring

/-- The derivative of the coexistence slope q/(1 + b·q) with respect to b, at b = 0, is −q². -/
theorem deriv_coexistence_slope_wrt_b_at_zero (q : ℝ) (hq : 0 < q) (hne : 1 + 0 * q ≠ 0) :
    deriv (fun b ↦ q / (1 + b * q)) 0 = -q ^ 2 := by
  have hder : HasDerivAt (fun b ↦ q / (1 + b * q)) _ 0 :=
    (hasDerivAt_const _ q).fun_div (((hasDerivAt_id' _).mul_const q).const_add 1) (by positivity)
  rw [hder.deriv]
  ring

/-- The finite-width coexistence slope q/(1 + b·q) lies below the zero-width slope q by the fraction b·q/(1 + b·q), which is b times the finite-width slope. -/
theorem relative_reduction_of_coexistence_slope (b q : ℝ) (hb : 0 < b) (hq : 0 < q) :
    (q - q / (1 + b * q)) / q = b * q / (1 + b * q) := by
  field_simp
  ring

end StepWidthAndTheCubeRoot
